import Mathlib

/-!
# Energy transfer and threshold for electron knock-on of an atom in a monolayer

An electron collides elastically with an atom of a monolayer, treated as free and initially at rest. Relativistic energy and momentum are conserved, and the atom is ejected if it receives more than a direction-independent displacement energy D. The electron and atom have rest energies a = mc² and B = Mc². The incoming electron has kinetic energy K, so K(K + 2a) is its squared momentum times c², and K + a + B is the pair's total energy. With u = cos φ, where φ is the atom's recoil angle to the beam, the transferred energy is Tang = 2BK(K + 2a)u²/((K + a + B)² − K(K + 2a)u²). The largest transfer is Tm = 2BK(K + 2a)/((B + a)² + 2BK). The variable x stands for D/(2B) in the threshold's error estimate. The quantities a, B, K, D, u and x are positive.
-/

open Real

namespace EnergyTransferAndThresholdForElectron

/-- Provided its denominator is nonzero, the transferred energy Tang satisfies K(K + 2a)u²(Tang + 2B) = Tang(K + a + B)², the squared form of the relation between recoil angle and recoil energy given by the conservation laws. -/
theorem recoil_energy_satisfies_squared_conservation_relation (a B K u Tang : ℝ) (ha : 0 < a) (hB : 0 < B) (hK : 0 < K) (hu : 0 < u)
    (hne : (K + a + B) ^ 2 - K * (K + 2 * a) * u ^ 2 ≠ 0)
    (eTang : Tang = 2 * B * K * (K + 2 * a) * u ^ 2 / ((K + a + B) ^ 2 - K * (K + 2 * a) * u ^ 2)) :
    K * (K + 2 * a) * u ^ 2 * (Tang + 2 * B) = Tang * (K + a + B) ^ 2 := by
  subst eTang
  field_simp
  ring

/-- For a head-on collision, u = 1, the angle-dependent expression for the transferred energy equals Tm. -/
theorem head_on_transfer_eq_max_transfer_formula (a B K Tm : ℝ) (ha : 0 < a) (hB : 0 < B) (hK : 0 < K)
    (hne : (K + a + B) ^ 2 - K * (K + 2 * a) * 1 ^ 2 ≠ 0)
    (eTm : Tm = 2 * B * K * (K + 2 * a) / ((B + a) ^ 2 + 2 * B * K)) :
    2 * B * K * (K + 2 * a) * 1 ^ 2 / ((K + a + B) ^ 2 - K * (K + 2 * a) * 1 ^ 2) = Tm := by
  subst eTm
  ring

/-- The kinetic energy K − Tm left to the electron after a head-on collision equals K(B − a)²/((B + a)² + 2BK). -/
theorem electron_kinetic_energy_after_head_on_collision (a B K Tm : ℝ) (ha : 0 < a) (hB : 0 < B) (hK : 0 < K)
    (eTm : Tm = 2 * B * K * (K + 2 * a) / ((B + a) ^ 2 + 2 * B * K)) :
    K - Tm = K * (B - a) ^ 2 / ((B + a) ^ 2 + 2 * B * K) := by
  subst eTm
  field_simp
  ring

/-- The difference Tm − D between the largest transfer and the displacement energy, multiplied by ((B + a)² + 2BK)/(2B), equals K² + (2a − D)K − D(B + a)²/(2B), a quadratic in the beam energy K. -/
theorem scaled_excess_transfer_eq_threshold_quadratic (a B K D Tm : ℝ) (ha : 0 < a) (hB : 0 < B) (hK : 0 < K) (hD : 0 < D)
    (eTm : Tm = 2 * B * K * (K + 2 * a) / ((B + a) ^ 2 + 2 * B * K)) :
    (Tm - D) * ((B + a) ^ 2 + 2 * B * K) / (2 * B) = K ^ 2 + (2 * a - D) * K - D * (B + a) ^ 2 / (2 * B) := by
  subst eTm
  field_simp
  ring

/-- The expression (a − D/2)² + D(B + a)²/(2B), which stands under the square root in the solution of the threshold quadratic, factorises as (a² + BD/2)(1 + D/(2B)). -/
theorem threshold_radicand_factorises (a B D : ℝ) (ha : 0 < a) (hB : 0 < B) (hD : 0 < D) :
    (a - D / 2) ^ 2 + D * (B + a) ^ 2 / (2 * B) = (a ^ 2 + B * D / 2) * (1 + D / (2 * B)) := by
  field_simp
  ring

/-- The square of 1 + x/2, the linear estimate of the factor √(1 + x) in the threshold energy, exceeds 1 + x by exactly x²/4. -/
theorem square_of_linear_sqrt_estimate_exceeds_radicand (x : ℝ) (hx : 0 < x) :
    (1 + x / 2) ^ 2 - (1 + x) = x ^ 2 / 4 := by
  ring

end EnergyTransferAndThresholdForElectron
